import Mathlib

/-!
# Cathodic symmetry factor from two crossing free-energy curves

An oxidised species O takes up an electron from a metal electrode and becomes R. Two molar free-energy curves along a coordinate x describe the states O + e⁻ and R, and their crossing is the transition state. Raising the electrode potential E by dE lowers the O curve by d = F·dE relative to the fixed R curve, with both shapes unchanged. The slopes at the crossing have magnitudes sO and sR, and the cathodic symmetry factor is β = sO/(sO + sR). For equal parabolas the curves are l·x² − v for O and l·(1 − x)² for R, where l is the molar reorganisation energy and v = F·(E − E°′), with E°′ the formal potential. The swapped ratio sR/(sO + sR) is the anodic factor; the last two theorems concern its mistaken use as the cathodic one.
-/

open Real

namespace CathodicSymmetryFactorFromTwoCrossing

/-- The change in height of the crossing, −sR·d/(sO + sR), plus the drop d of the O minimum equals sO·d/(sO + sR). This is the change in the cathodic barrier. -/
theorem cathodic_barrier_change_from_slopes (sO sR d : ℝ) (hsO : 0 < sO) (hsR : 0 < sR) (hd : 0 < d) :
    (-sR) * d / (sO + sR) + d = sO * d / (sO + sR) := by
  field_simp
  ring

/-- The O and R parabolas have the same free energy at x = 1/2 + v/(2l). -/
theorem parabolas_cross_at_half_plus_v_over_two_l (l v : ℝ) (hl : 0 < l) :
    l * (1 / 2 + v / (2 * l)) ^ 2 - v - l * (1 - (1 / 2 + v / (2 * l))) ^ 2 = 0 := by
  field_simp
  ring

/-- At the crossing of the parabolas, the slope of the O curve divided by the O slope minus the R slope equals 1/2 + v/(2l). The cathodic symmetry factor is thus the coordinate of the crossing. -/
theorem symmetry_factor_eq_crossing_coordinate (l v : ℝ) (hl : 0 < l)
    (hne : deriv (fun x ↦ l * x ^ 2) (1 / 2 + v / (2 * l)) - deriv (fun x ↦ l * (1 - x) ^ 2) (1 / 2 + v / (2 * l)) ≠ 0) :
    deriv (fun x ↦ l * x ^ 2) (1 / 2 + v / (2 * l)) / (deriv (fun x ↦ l * x ^ 2) (1 / 2 + v / (2 * l)) - deriv (fun x ↦ l * (1 - x) ^ 2) (1 / 2 + v / (2 * l))) = 1 / 2 + v / (2 * l) := by
  have hder1 : HasDerivAt (fun x ↦ l * x ^ 2) _ (1 / 2 + v / (2 * l)) :=
    ((hasDerivAt_id' _).fun_pow 2).const_mul l
  have hder2 : HasDerivAt (fun x ↦ l * (1 - x) ^ 2) _ (1 / 2 + v / (2 * l)) :=
    (((hasDerivAt_id' _).const_sub 1).fun_pow 2).const_mul l
  rw [hder1.deriv, hder2.deriv]
  grind

/-- Subtracting v from the cathodic barrier (l + v)²/(4l) gives the anodic barrier (l − v)²/(4l). -/
theorem cathodic_barrier_sub_v_eq_anodic_barrier (l v : ℝ) (hl : 0 < l) :
    (l + v) ^ 2 / (4 * l) - v = (l - v) ^ 2 / (4 * l) := by
  field_simp
  ring

/-- The incorrect cathodic barrier l/4 + v/2 − v²/(4l), which follows from the swapped symmetry factor, is zero at v = (1 − √2)·l. -/
theorem swapped_factor_barrier_vanishes (l : ℝ) (hl : 0 < l) :
    l / 4 + (1 - √2) * l / 2 - ((1 - √2) * l) ^ 2 / (4 * l) = 0 := by
  grind

/-- Solving the swapped formula for the reorganisation energy gives v/(1 − 2β). With the correct β = 1/2 + v/(2l) inserted, and 1 − 2β not zero, this equals −l, the true value with the wrong sign. -/
theorem swapped_formula_gives_negative_reorganisation_energy (l v : ℝ) (hl : 0 < l) (hne : 1 - 2 * (1 / 2 + v / (2 * l)) ≠ 0) :
    v / (1 - 2 * (1 / 2 + v / (2 * l))) = -l := by
  grind

end CathodicSymmetryFactorFromTwoCrossing
